import Mathlib

/-!
# Surface recombination length of silicon interstitials from two boron layers

Two thin boron layers in silicon lie between the surface and a deep, steady interstitial source. Transport is one-dimensional; interstitials recombine at the surface, not between it and the source. Their excess supersaturation (concentration over equilibrium concentration, minus 1) at depth y is then g0·(y + L), with gradient g0, recombination length L = Di/ks, interstitial diffusivity Di and surface recombination velocity ks.

Dilute boron moves only paired with interstitials. The layers, centred at depths X1 and X2, gain variances V1 and V2 during an anneal of duration t. Wc = 2D*t is the variance gain at equilibrium interstitial concentration, where the boron diffusivity is D*; it is scaled from an unimplanted control. These readings give L = (X2·(V1 − Wc) − X1·(V2 − Wc))/(V2 − V1) and the inferred gradient Gf = (V2 − V1)/(Wc·(X2 − X1)). Their partial derivatives enter first-order error propagation.
-/

open Real

namespace SurfaceRecombinationLengthOfSiliconInterstitials

/-- For the linear profile g0·(y + Di/ks), the diffusive flux toward the surface, Di times the slope, equals at every depth y > 0 the surface recombination rate, ks times the profile's value at y = 0. Both are in units of the equilibrium interstitial concentration. -/
theorem diffusive_flux_eq_surface_recombination_rate (y Di ks g0 : ℝ) (hy : 0 < y) (hDi : 0 < Di) (hks : 0 < ks) (hg0 : 0 < g0) :
    Di * deriv (fun y ↦ g0 * (y + Di / ks)) y = ks * (g0 * (0 + Di / ks)) := by
  have hder : HasDerivAt (fun y ↦ g0 * (y + Di / ks)) _ y :=
    ((hasDerivAt_id' _).add_const (Di / ks)).const_mul g0
  rw [hder.deriv]
  field_simp
  ring

/-- The partial derivative of the inferred recombination length with respect to the first layer's variance gain V1 is (X2 − X1)·(V2 − Wc)/(V2 − V1)². -/
theorem recombination_length_deriv_first_variance_gain (X1 X2 V1 V2 Wc : ℝ) (hX1 : 0 < X1) (hX2 : 0 < X2) (hV1 : 0 < V1) (hV2 : 0 < V2)
    (hWc : 0 < Wc) (hne : V2 - V1 ≠ 0) (hne1 : (V2 - V1) ^ 2 ≠ 0) :
    deriv (fun V1 ↦ (X2 * (V1 - Wc) - X1 * (V2 - Wc)) / (V2 - V1)) V1 = (X2 - X1) * (V2 - Wc) / (V2 - V1) ^ 2 := by
  have hder : HasDerivAt (fun V1 ↦ (X2 * (V1 - Wc) - X1 * (V2 - Wc)) / (V2 - V1)) _ V1 :=
    ((((hasDerivAt_id' _).sub_const Wc).const_mul X2).sub_const (X1 * (V2 - Wc))).fun_div ((hasDerivAt_id' _).const_sub V2) hne
  rw [hder.deriv]
  ring

/-- The partial derivative of the inferred recombination length with respect to the second layer's variance gain V2 is −(X2 − X1)·(V1 − Wc)/(V2 − V1)². -/
theorem recombination_length_deriv_second_variance_gain (X1 X2 V1 V2 Wc : ℝ) (hX1 : 0 < X1) (hX2 : 0 < X2) (hV1 : 0 < V1) (hV2 : 0 < V2)
    (hWc : 0 < Wc) (hne : V2 - V1 ≠ 0) (hne1 : (V2 - V1) ^ 2 ≠ 0) :
    deriv (fun V2 ↦ (X2 * (V1 - Wc) - X1 * (V2 - Wc)) / (V2 - V1)) V2 = (-(X2 - X1)) * (V1 - Wc) / (V2 - V1) ^ 2 := by
  have hder : HasDerivAt (fun V2 ↦ (X2 * (V1 - Wc) - X1 * (V2 - Wc)) / (V2 - V1)) _ V2 :=
    ((((hasDerivAt_id' _).sub_const Wc).const_mul X1).const_sub (X2 * (V1 - Wc))).fun_div ((hasDerivAt_id' _).sub_const V1) hne
  rw [hder.deriv]
  ring

/-- The partial derivative of the inferred recombination length with respect to the equilibrium variance gain Wc is −(X2 − X1)/(V2 − V1). -/
theorem recombination_length_deriv_equilibrium_variance_gain (X1 X2 V1 V2 Wc : ℝ) (hX1 : 0 < X1) (hX2 : 0 < X2) (hV1 : 0 < V1) (hV2 : 0 < V2)
    (hWc : 0 < Wc) (hne : V2 - V1 ≠ 0) :
    deriv (fun Wc ↦ (X2 * (V1 - Wc) - X1 * (V2 - Wc)) / (V2 - V1)) Wc = (-(X2 - X1)) / (V2 - V1) := by
  have hder : HasDerivAt (fun Wc ↦ (X2 * (V1 - Wc) - X1 * (V2 - Wc)) / (V2 - V1)) _ Wc :=
    ((((hasDerivAt_id' _).const_sub V1).const_mul X2).fun_sub (((hasDerivAt_id' _).const_sub V2).const_mul X1)).div_const (V2 - V1)
  rw [hder.deriv]
  ring

/-- The partial derivative of the inferred recombination length with respect to the first layer's depth X1 is −(V2 − Wc)/(V2 − V1). -/
theorem recombination_length_deriv_first_depth (X1 X2 V1 V2 Wc : ℝ) (hX1 : 0 < X1) (hX2 : 0 < X2) (hV1 : 0 < V1) (hV2 : 0 < V2)
    (hWc : 0 < Wc) (hne : V2 - V1 ≠ 0) :
    deriv (fun X1 ↦ (X2 * (V1 - Wc) - X1 * (V2 - Wc)) / (V2 - V1)) X1 = (-(V2 - Wc)) / (V2 - V1) := by
  have hder : HasDerivAt (fun X1 ↦ (X2 * (V1 - Wc) - X1 * (V2 - Wc)) / (V2 - V1)) _ X1 :=
    (((hasDerivAt_id' _).mul_const (V2 - Wc)).const_sub (X2 * (V1 - Wc))).div_const (V2 - V1)
  rw [hder.deriv]
  ring

/-- The partial derivative of the inferred recombination length with respect to the second layer's depth X2 is (V1 − Wc)/(V2 − V1). -/
theorem recombination_length_deriv_second_depth (X1 X2 V1 V2 Wc : ℝ) (hX1 : 0 < X1) (hX2 : 0 < X2) (hV1 : 0 < V1) (hV2 : 0 < V2)
    (hWc : 0 < Wc) (hne : V2 - V1 ≠ 0) :
    deriv (fun X2 ↦ (X2 * (V1 - Wc) - X1 * (V2 - Wc)) / (V2 - V1)) X2 = (V1 - Wc) / (V2 - V1) := by
  have hder : HasDerivAt (fun X2 ↦ (X2 * (V1 - Wc) - X1 * (V2 - Wc)) / (V2 - V1)) _ X2 :=
    (((hasDerivAt_id' _).mul_const (V1 - Wc)).sub_const (X1 * (V2 - Wc))).div_const (V2 - V1)
  rw [hder.deriv]
  ring

/-- The partial derivative of the inferred gradient Gf with respect to the first layer's variance gain V1, divided by Gf, is −1/(V2 − V1). -/
theorem gradient_relative_deriv_first_variance_gain (X1 X2 V1 V2 Wc Gf : ℝ) (hX1 : 0 < X1) (hX2 : 0 < X2) (hV1 : 0 < V1) (hV2 : 0 < V2)
    (hWc : 0 < Wc) (hne : Wc * (X2 - X1) ≠ 0) (hne1 : Gf ≠ 0) (hne2 : V2 - V1 ≠ 0)
    (eGf : Gf = (V2 - V1) / (Wc * (X2 - X1))) :
    deriv (fun V1 ↦ (V2 - V1) / (Wc * (X2 - X1))) V1 / Gf = (-1) / (V2 - V1) := by
  subst eGf
  have hder : HasDerivAt (fun V1 ↦ (V2 - V1) / (Wc * (X2 - X1))) _ V1 :=
    ((hasDerivAt_id' _).const_sub V2).div_const (Wc * (X2 - X1))
  rw [hder.deriv]
  grind

/-- The partial derivative of the inferred gradient Gf with respect to the second layer's variance gain V2, divided by Gf, is 1/(V2 − V1). -/
theorem gradient_relative_deriv_second_variance_gain (X1 X2 V1 V2 Wc Gf : ℝ) (hX1 : 0 < X1) (hX2 : 0 < X2) (hV1 : 0 < V1) (hV2 : 0 < V2)
    (hWc : 0 < Wc) (hne : Wc * (X2 - X1) ≠ 0) (hne1 : Gf ≠ 0) (hne2 : V2 - V1 ≠ 0)
    (eGf : Gf = (V2 - V1) / (Wc * (X2 - X1))) :
    deriv (fun V2 ↦ (V2 - V1) / (Wc * (X2 - X1))) V2 / Gf = 1 / (V2 - V1) := by
  subst eGf
  have hder : HasDerivAt (fun V2 ↦ (V2 - V1) / (Wc * (X2 - X1))) _ V2 :=
    ((hasDerivAt_id' _).sub_const V1).div_const (Wc * (X2 - X1))
  rw [hder.deriv]
  grind

/-- The partial derivative of the inferred gradient Gf with respect to the equilibrium variance gain Wc, divided by Gf, is −1/Wc. -/
theorem gradient_relative_deriv_equilibrium_variance_gain (X1 X2 V1 V2 Wc Gf : ℝ) (hX1 : 0 < X1) (hX2 : 0 < X2) (hV1 : 0 < V1) (hV2 : 0 < V2)
    (hWc : 0 < Wc) (hne : Wc * (X2 - X1) ≠ 0) (hne1 : Gf ≠ 0)
    (eGf : Gf = (V2 - V1) / (Wc * (X2 - X1))) :
    deriv (fun Wc ↦ (V2 - V1) / (Wc * (X2 - X1))) Wc / Gf = (-1) / Wc := by
  subst eGf
  have hder : HasDerivAt (fun Wc ↦ (V2 - V1) / (Wc * (X2 - X1))) _ Wc :=
    (hasDerivAt_const _ (V2 - V1)).fun_div ((hasDerivAt_id' _).mul_const (X2 - X1)) hne
  rw [hder.deriv]
  grind

/-- The partial derivative of the inferred gradient Gf with respect to the first layer's depth X1, divided by Gf, is 1/(X2 − X1). -/
theorem gradient_relative_deriv_first_depth (X1 X2 V1 V2 Wc Gf : ℝ) (hX1 : 0 < X1) (hX2 : 0 < X2) (hV1 : 0 < V1) (hV2 : 0 < V2)
    (hWc : 0 < Wc) (hne : Wc * (X2 - X1) ≠ 0) (hne1 : Gf ≠ 0) (hne2 : X2 - X1 ≠ 0)
    (eGf : Gf = (V2 - V1) / (Wc * (X2 - X1))) :
    deriv (fun X1 ↦ (V2 - V1) / (Wc * (X2 - X1))) X1 / Gf = 1 / (X2 - X1) := by
  subst eGf
  have hder : HasDerivAt (fun X1 ↦ (V2 - V1) / (Wc * (X2 - X1))) _ X1 :=
    (hasDerivAt_const _ (V2 - V1)).fun_div (((hasDerivAt_id' _).const_sub X2).const_mul Wc) hne
  rw [hder.deriv]
  grind

/-- The partial derivative of the inferred gradient Gf with respect to the second layer's depth X2, divided by Gf, is −1/(X2 − X1). -/
theorem gradient_relative_deriv_second_depth (X1 X2 V1 V2 Wc Gf : ℝ) (hX1 : 0 < X1) (hX2 : 0 < X2) (hV1 : 0 < V1) (hV2 : 0 < V2)
    (hWc : 0 < Wc) (hne : Wc * (X2 - X1) ≠ 0) (hne1 : Gf ≠ 0) (hne2 : X2 - X1 ≠ 0)
    (eGf : Gf = (V2 - V1) / (Wc * (X2 - X1))) :
    deriv (fun X2 ↦ (V2 - V1) / (Wc * (X2 - X1))) X2 / Gf = (-1) / (X2 - X1) := by
  subst eGf
  have hder : HasDerivAt (fun X2 ↦ (V2 - V1) / (Wc * (X2 - X1))) _ X2 :=
    (hasDerivAt_const _ (V2 - V1)).fun_div (((hasDerivAt_id' _).sub_const X1).const_mul Wc) hne
  rw [hder.deriv]
  grind

end SurfaceRecombinationLengthOfSiliconInterstitials
